import Mathlib

/-!
# Error Propagation Through Noisy Majority Gates

One bit is carried by a bundle of wires, each wrong with probability p, independently of the others. A layer of three-input majority gates acts on disjoint triples of wires. The majority of a triple is wrong with probability 3p² − 2p³. Each gate then flips its output with probability f, independently of the wire errors and of the other gates. The probability that a gate's output is wrong is g = f + (1 − 2f)(3p² − 2p³). The bias of a wire entering the layer is s = 1 − 2p, which is 1 for no error and 0 for no information. The symbol psf stands for the wire error probability (1 − √((1 − 6f)/(1 − 2f)))/2.
-/

open Real

namespace ErrorPropagationThroughNoisyMajorityGates

/-- The probability of a right majority that is flipped and that of a wrong majority that is not flipped add up to the output error probability g. -/
theorem output_error_eq_sum_of_flip_cases (p f g : ℝ) (hp : 0 < p) (hf : 0 < f)
    (eg : g = f + (1 - 2 * f) * (3 * p ^ 2 - 2 * p ^ 3)) :
    f * (1 - (3 * p ^ 2 - 2 * p ^ 3)) + (1 - f) * (3 * p ^ 2 - 2 * p ^ 3) = g := by
  subst eg
  ring

/-- For wires of bias s, the bias after one layer is (1 − 2f)(3s − s³)/2. -/
theorem output_bias_eq_cubic_in_input_bias (s f : ℝ) (hs : 0 < s) (hf : 0 < f) :
    1 - 2 * (f + (1 - 2 * f) * (3 * ((1 - s) / 2) ^ 2 - 2 * ((1 - s) / 2) ^ 3)) = (1 - 2 * f) * (3 * s - s ^ 3) / 2 := by
  ring

/-- The bias after one layer minus the bias s before it equals (1 − 2f) s (A − s²)/2, with A = (1 − 6f)/(1 − 2f). -/
theorem bias_change_per_layer_factored (s f : ℝ) (hs : 0 < s) (hf : 0 < f) (hne : 1 - 2 * f ≠ 0) :
    (1 - 2 * f) * (3 * s - s ^ 3) / 2 - s = (1 - 2 * f) * s * ((1 - 6 * f) / (1 - 2 * f) - s ^ 2) / 2 := by
  field_simp
  ring

/-- If the wires entering a layer are wrong with probability psf, the gate outputs are wrong with the same probability. -/
theorem psf_is_fixed_point_of_error_recursion (f psf : ℝ) (hf : 0 < f) (hne : 1 - 2 * f ≠ 0)
    (epsf : psf = (1 - √((1 - 6 * f) / (1 - 2 * f))) / 2) :
    f + (1 - 2 * f) * (3 * psf ^ 2 - 2 * psf ^ 3) = psf := by
  subst epsf
  grind

end ErrorPropagationThroughNoisyMajorityGates
